import Mathlib

/-!
# Solute trapping at a planar growth front with a relaxing solute flux

A planar crystal front advances at speed v into a melt with dilute solute. Solute is conserved, and its flux relaxes in time tau toward the driving flux −dd·∂Cf/∂z (dd: diffusivity; z: rest-frame position; t: time). The signal speed √(dd/tau) is called wb or w = v + dv, with dv > 0; psis = 1 − v²/w². The concentration Cf exceeds its distant value c0 by amp at the interface, with decay length ell; Jf is the flux. The driving flux at the interface is vd·(C_S − kk·C_L), with diffusive speed vd, equilibrium partition coefficient kk, and solid and liquid interface concentrations C_S, C_L; kzero is C_S/C_L for instantaneous flux. Microscopically, atoms move at ±w, reversing at rate g. Launching q extra atoms per area and time gives excess forward-moving and backward-moving concentrations nfw and nbw at distance x ahead.
-/

open Real

namespace SoluteTrappingAtAPlanarGrowth

/-- The continuous-growth coefficient kzero = (kk + v/vd)/(1 + v/vd) satisfies the interface balance for an instantaneous flux, v·(1 − kzero) = vd·(kzero − kk). -/
theorem continuous_growth_coefficient_solves_interface_balance (v vd kk kzero : ℝ) (hv : 0 < v) (hvd : 0 < vd) (hkk : 0 < kk)
    (ekzero : kzero = (kk + v / vd) / (1 + v / vd)) :
    v * (1 - kzero) = vd * (kzero - kk) := by
  subst ekzero
  field_simp
  ring

/-- The difference between complete trapping and the continuous-growth coefficient, 1 − kzero, equals (1 − kk)/(1 + v/vd). -/
theorem one_sub_continuous_growth_coefficient (v vd kk kzero : ℝ) (hv : 0 < v) (hvd : 0 < vd) (hkk : 0 < kk)
    (ekzero : kzero = (kk + v / vd) / (1 + v / vd)) :
    1 - kzero = (1 - kk) / (1 + v / vd) := by
  subst ekzero
  field_simp
  ring

/-- Below the signal speed, the moving profile C = c0 + amp·exp(−(z − v·t)/ell), with ell = dd·psis/v written out, and the flux J = v·(C − c0) satisfy the conservation law ∂C/∂t = −∂J/∂z. -/
theorem exponential_profile_conserves_solute (v dv tau c0 amp z t : ℝ) (hv : 0 < v) (hdv : 0 < dv) (htau : 0 < tau) (hc0 : 0 < c0)
    (hamp : 0 < amp) (hz : 0 < z) (ht : 0 < t)
    (hne : (v + dv) ^ 2 * tau * (1 - v ^ 2 / (v + dv) ^ 2) / v ≠ 0) :
    deriv (fun t ↦ c0 + amp * exp ((-(z - v * t)) / ((v + dv) ^ 2 * tau * (1 - v ^ 2 / (v + dv) ^ 2) / v))) t = -deriv (fun z ↦ v * (c0 + amp * exp ((-(z - v * t)) / ((v + dv) ^ 2 * tau * (1 - v ^ 2 / (v + dv) ^ 2) / v)) - c0)) z := by
  have hder1 : HasDerivAt (fun t ↦ c0 + amp * exp ((-(z - v * t)) / ((v + dv) ^ 2 * tau * (1 - v ^ 2 / (v + dv) ^ 2) / v))) _ t :=
    (((((hasDerivAt_id' _).const_mul v).const_sub z).fun_neg.div_const ((v + dv) ^ 2 * tau * (1 - v ^ 2 / (v + dv) ^ 2) / v)).exp.const_mul amp).const_add c0
  have hder2 : HasDerivAt (fun z ↦ v * (c0 + amp * exp ((-(z - v * t)) / ((v + dv) ^ 2 * tau * (1 - v ^ 2 / (v + dv) ^ 2) / v)) - c0)) _ z :=
    ((((((hasDerivAt_id' _).sub_const (v * t)).fun_neg.div_const ((v + dv) ^ 2 * tau * (1 - v ^ 2 / (v + dv) ^ 2) / v)).exp.const_mul amp).const_add c0).sub_const c0).const_mul v
  rw [hder1.deriv, hder2.deriv]
  ring

/-- Below the signal speed, the moving exponential profile Cf of width ell = dd·psis/v and its flux Jf = v·(Cf − c0) satisfy the relaxation law Jf + tau·∂Jf/∂t = −dd·∂Cf/∂z. -/
theorem exponential_profile_satisfies_flux_relaxation (v dv tau c0 amp z t w dd psis ell Cf Jf : ℝ) (hv : 0 < v) (hdv : 0 < dv)
    (htau : 0 < tau) (hc0 : 0 < c0) (hamp : 0 < amp) (hz : 0 < z) (ht : 0 < t)
    (hne : ell ≠ 0) (hne1 : (v + dv) ^ 2 * tau * (1 - v ^ 2 / (v + dv) ^ 2) / v ≠ 0)
    (ew : w = v + dv) (edd : dd = w ^ 2 * tau) (epsis : psis = 1 - v ^ 2 / w ^ 2)
    (eell : ell = dd * psis / v) (eCf : Cf = c0 + amp * exp ((-(z - v * t)) / ell))
    (eJf : Jf = v * (Cf - c0)) :
    Jf + tau * deriv (fun t ↦ v * (c0 + amp * exp ((-(z - v * t)) / ((v + dv) ^ 2 * tau * (1 - v ^ 2 / (v + dv) ^ 2) / v)) - c0)) t = (-dd) * deriv (fun z ↦ c0 + amp * exp ((-(z - v * t)) / ((v + dv) ^ 2 * tau * (1 - v ^ 2 / (v + dv) ^ 2) / v))) z := by
  subst eJf eCf eell epsis edd ew
  have hder1 : HasDerivAt (fun t ↦ v * (c0 + amp * exp ((-(z - v * t)) / ((v + dv) ^ 2 * tau * (1 - v ^ 2 / (v + dv) ^ 2) / v)) - c0)) _ t :=
    (((((((hasDerivAt_id' _).const_mul v).const_sub z).fun_neg.div_const ((v + dv) ^ 2 * tau * (1 - v ^ 2 / (v + dv) ^ 2) / v)).exp.const_mul amp).const_add c0).sub_const c0).const_mul v
  have hder2 : HasDerivAt (fun z ↦ c0 + amp * exp ((-(z - v * t)) / ((v + dv) ^ 2 * tau * (1 - v ^ 2 / (v + dv) ^ 2) / v))) _ z :=
    ((((hasDerivAt_id' _).sub_const (v * t)).fun_neg.div_const ((v + dv) ^ 2 * tau * (1 - v ^ 2 / (v + dv) ^ 2) / v)).exp.const_mul amp).const_add c0
  rw [hder1.deriv, hder2.deriv]
  grind

/-- For the moving exponential profile below the signal speed, the actual flux Jf = v·(Cf − c0) equals psis times the driving flux −dd·∂Cf/∂z. -/
theorem flux_eq_psi_mul_driving_flux (v dv tau c0 amp z t w dd psis ell Cf Jf : ℝ) (hv : 0 < v) (hdv : 0 < dv)
    (htau : 0 < tau) (hc0 : 0 < c0) (hamp : 0 < amp) (hz : 0 < z) (ht : 0 < t)
    (hne : ell ≠ 0) (hne1 : (v + dv) ^ 2 * tau * (1 - v ^ 2 / (v + dv) ^ 2) / v ≠ 0)
    (ew : w = v + dv) (edd : dd = w ^ 2 * tau) (epsis : psis = 1 - v ^ 2 / w ^ 2)
    (eell : ell = dd * psis / v) (eCf : Cf = c0 + amp * exp ((-(z - v * t)) / ell))
    (eJf : Jf = v * (Cf - c0)) :
    (-psis) * dd * deriv (fun z ↦ c0 + amp * exp ((-(z - v * t)) / ((v + dv) ^ 2 * tau * (1 - v ^ 2 / (v + dv) ^ 2) / v))) z = Jf := by
  subst eJf eCf eell epsis edd ew
  have hder : HasDerivAt (fun z ↦ c0 + amp * exp ((-(z - v * t)) / ((v + dv) ^ 2 * tau * (1 - v ^ 2 / (v + dv) ^ 2) / v))) _ z :=
    ((((hasDerivAt_id' _).sub_const (v * t)).fun_neg.div_const ((v + dv) ^ 2 * tau * (1 - v ^ 2 / (v + dv) ^ 2) / v)).exp.const_mul amp).const_add c0
  rw [hder.deriv]
  grind

/-- The expression (kk·(1 − v²/wb²) + v/vd)/(1 − v²/wb² + v/vd) for the partition coefficient below the signal speed takes the value 1, that of complete trapping, at v = wb. -/
theorem partition_formula_eq_one_at_signal_speed (vd wb kk : ℝ) (hvd : 0 < vd) (hwb : 0 < wb) (hkk : 0 < kk)
    (hne : 1 - wb ^ 2 / wb ^ 2 + wb / vd ≠ 0) :
    (kk * (1 - wb ^ 2 / wb ^ 2) + wb / vd) / (1 - wb ^ 2 / wb ^ 2 + wb / vd) = 1 := by
  field_simp
  ring

/-- With the reversal rate g = 1/(2·tau) and v below the signal speed, the decay length (w² − v²)/(2·g·v) of the atomic walk equals the layer width ell = dd·psis/v of the transport equations. -/
theorem walk_decay_length_eq_layer_width (v dv tau w dd psis ell g : ℝ) (hv : 0 < v) (hdv : 0 < dv) (htau : 0 < tau)
    (ew : w = v + dv) (edd : dd = w ^ 2 * tau) (epsis : psis = 1 - v ^ 2 / w ^ 2)
    (eell : ell = dd * psis / v) (eg : g = 1 / (2 * tau)) :
    (w ^ 2 - v ^ 2) / (2 * g * v) = ell := by
  subst eg eell epsis edd ew
  field_simp

/-- For the excess populations nfw = q·exp(−x/ell)/(w − v) and nbw = q·exp(−x/ell)/(w + v), the rest-frame flux w·(nfw − nbw) equals the interface speed v times the total excess concentration nfw + nbw. -/
theorem excess_population_flux_eq_speed_mul_excess_concentration (v dv tau x q w dd psis ell nbw nfw : ℝ) (hv : 0 < v) (hdv : 0 < dv) (htau : 0 < tau)
    (hx : 0 < x) (hq : 0 < q) (hne : ell ≠ 0) (hne1 : w - v ≠ 0) (ew : w = v + dv)
    (edd : dd = w ^ 2 * tau) (epsis : psis = 1 - v ^ 2 / w ^ 2) (eell : ell = dd * psis / v)
    (enbw : nbw = q * exp ((-x) / ell) / (w + v))
    (enfw : nfw = q * exp ((-x) / ell) / (w - v)) :
    w * (nfw - nbw) = v * (nfw + nbw) := by
  subst enfw enbw eell epsis edd ew
  field_simp
  ring

end SoluteTrappingAtAPlanarGrowth
